import Mathlib

/-!
# Anode stress of a copper line under electromigration, before and after cathode voiding

A current drives atoms toward the anode of an initially stress-free copper line of length Ls, blocked at both ends. A two-site model assigns stresses σc and σa (positive in tension) to cathode and anode and assumes dσa/dt = −(2·ks/Ls²)(σa − σc + Gs·Ls), with t the time. Here Gs = e|Z*|ρj/Ω is the electron-wind force per atomic volume and ks = DBΩ/(k_B·T) is the stress diffusivity (e elementary charge, Z* effective charge number, ρ resistivity, j current density magnitude, Ω atomic volume, D atomic diffusivity, B modulus, k_B·T thermal energy). Without a void, conservation of atoms gives σc = −σa. A small void opens at time ts, when the cathode tension reaches ss, and then holds σc = 0 while a liner carries the current past it. In the theorems t, Ls, Gs, ks, ss and ts are positive.
-/

open Real

namespace AnodeStressOfACopperLine

/-- The anode stress σa(t) = −(Gs·Ls/2)(1 − exp(−4·ks·t/Ls²)) satisfies dσa/dt = −(2·ks/Ls²)(2σa + Gs·Ls), the two-site rate equation without a void (σc = −σa). -/
theorem anode_stress_without_void_solves_two_site_equation (t Ls Gs ks : ℝ) (ht : 0 < t) (hLs : 0 < Ls) (hGs : 0 < Gs) (hks : 0 < ks) :
    deriv (fun t ↦ (-(Gs * Ls / 2)) * (1 - exp ((-4) * ks * t / Ls ^ 2))) t = (-(2 * ks / Ls ^ 2)) * (2 * ((-(Gs * Ls / 2)) * (1 - exp ((-4) * ks * t / Ls ^ 2))) + Gs * Ls) := by
  have hder : HasDerivAt (fun t ↦ (-(Gs * Ls / 2)) * (1 - exp ((-4) * ks * t / Ls ^ 2))) _ t :=
    ((((hasDerivAt_id' _).const_mul ((-4) * ks)).div_const (Ls ^ 2)).exp.const_sub 1).const_mul (-(Gs * Ls / 2))
  rw [hder.deriv]
  ring

/-- The anode stress σa(t) = −Gs·Ls + (Gs·Ls − ss)·exp(−2·ks·(t − ts)/Ls²) satisfies dσa/dt = −(2·ks/Ls²)(σa + Gs·Ls), the two-site rate equation with a cathode void (σc = 0). -/
theorem anode_stress_with_void_solves_two_site_equation (t Ls Gs ks ss ts : ℝ) (ht : 0 < t) (hLs : 0 < Ls) (hGs : 0 < Gs) (hks : 0 < ks)
    (hss : 0 < ss) (hts : 0 < ts) :
    deriv (fun t ↦ (-Gs) * Ls + (Gs * Ls - ss) * exp ((-2) * ks * (t - ts) / Ls ^ 2)) t = (-(2 * ks / Ls ^ 2)) * ((-Gs) * Ls + (Gs * Ls - ss) * exp ((-2) * ks * (t - ts) / Ls ^ 2) + Gs * Ls) := by
  have hder : HasDerivAt (fun t ↦ (-Gs) * Ls + (Gs * Ls - ss) * exp ((-2) * ks * (t - ts) / Ls ^ 2)) _ t :=
    (((((hasDerivAt_id' _).sub_const ts).const_mul ((-2) * ks)).div_const (Ls ^ 2)).exp.const_mul (Gs * Ls - ss)).const_add ((-Gs) * Ls)
  rw [hder.deriv]
  ring

end AnodeStressOfACopperLine
